import Mathlib

/-!
# Charge fluctuations of a three-state electrode at fixed potential

A battery holds the potential difference between two electrodes fixed and exchanges charge with them. In this small model the left electrode carries the charge n = −1, 0 or 1 in units of the elementary charge e, and the right one carries the opposite charge. The states n = ±1 both have the energy u > 0, and the state n = 0 has energy zero. The symbol v > 0 is e times the potential of the left electrode minus that of the right one, and b = 1/(k_B T) is the inverse thermal energy. A state of energy H has the statistical weight exp(−b(H − n v)). Z1 is the sum of the three weights, m1 the mean of n, and m2 the mean of n².
-/

open Real

namespace ChargeFluctuationsOfAThreeState

/-- The derivative of the logarithm of the partition sum with respect to v, divided by b, is the mean charge m1. -/
theorem deriv_log_partition_sum_div_b_eq_mean_charge (b u v Z1 m1 : ℝ) (hb : 0 < b) (hu : 0 < u) (hv : 0 < v)
    (eZ1 : Z1 = 1 + 2 * exp ((-b) * u) * cosh (b * v))
    (em1 : m1 = 2 * exp ((-b) * u) * sinh (b * v) / Z1) :
    deriv (fun v ↦ log (1 + 2 * exp ((-b) * u) * cosh (b * v))) v / b = m1 := by
  subst em1 eZ1
  have hder : HasDerivAt (fun v ↦ log (1 + 2 * exp ((-b) * u) * cosh (b * v))) _ v :=
    ((((hasDerivAt_id' _).const_mul b).cosh.const_mul (2 * exp ((-b) * u))).const_add 1).log (by positivity)
  rw [hder.deriv]
  field_simp

/-- The derivative of the mean charge with respect to v equals b times the variance of the charge, m2 − m1². -/
theorem deriv_mean_charge_eq_b_mul_variance (b u v Z1 m1 m2 : ℝ) (hb : 0 < b) (hu : 0 < u) (hv : 0 < v)
    (eZ1 : Z1 = 1 + 2 * exp ((-b) * u) * cosh (b * v))
    (em1 : m1 = 2 * exp ((-b) * u) * sinh (b * v) / Z1)
    (em2 : m2 = 2 * exp ((-b) * u) * cosh (b * v) / Z1) :
    deriv (fun v ↦ 2 * exp ((-b) * u) * sinh (b * v) / (1 + 2 * exp ((-b) * u) * cosh (b * v))) v = b * (m2 - m1 ^ 2) := by
  subst em2 em1 eZ1
  have hder : HasDerivAt (fun v ↦ 2 * exp ((-b) * u) * sinh (b * v) / (1 + 2 * exp ((-b) * u) * cosh (b * v))) _ v :=
    (((hasDerivAt_id' _).const_mul b).sinh.const_mul (2 * exp ((-b) * u))).fun_div ((((hasDerivAt_id' _).const_mul b).cosh.const_mul (2 * exp ((-b) * u))).const_add 1) (by positivity)
  rw [hder.deriv]
  field_simp

end ChargeFluctuationsOfAThreeState
